import Mathlib

/-!
# Rayleigh scattering by a molecular gas: King factor, Cabannes line and rotational wings

Small, freely rotating molecules in a dilute ideal gas scatter light as induced dipoles, far from resonance, giving an unshifted Cabannes line and rotational wings. The mean polarizability volume is a, its anisotropy g. The vacuum wavenumber is nu = 1/λ, with k = 2π·nu; mu is the cosine between incident and analysed polarizations. The differential cross section is k⁴/45 times the strength 45a²mu² + (3+mu²)g². The total is (8π/3)k⁴a² times the King factor 1 + 2g²/(9a²). Nd is the number density, and LL = (n²−1)/(n²+2) for refractive index n.

A rigid linear rotor with rotational constant B has energies hcBJ(J+1); J is the initial rotational quantum number, here a positive real variable. Placzek–Teller coefficients are the rotational lines' shares of the anisotropic scattering. For the Cabannes line at high J, g²/4 replaces g².
-/

open Real

namespace RayleighScatteringByAMolecularGas

/-- With the coefficients C₁ = −2g²/45 and C₂ = g²/15, the expression C₁mu² + C₂(1+mu²) for the orientation-averaged square of the anisotropic amplitude equals (3+mu²)g²/45. -/
theorem anisotropic_average_from_isotropic_tensor_coefficients (g mu : ℝ) (hg : 0 < g) :
    (-2) * g ^ 2 / 45 * mu ^ 2 + g ^ 2 / 15 * (1 + mu ^ 2) = (3 + mu ^ 2) * g ^ 2 / 45 := by
  ring

/-- The prefactor (8π/3)k⁴ of the total cross section, with k = 2π·nu, equals (128π⁵/3)nu⁴. -/
theorem cross_section_prefactor_in_wavenumber (nu : ℝ) (hnu : 0 < nu) :
    8 * π / 3 * (2 * π * nu) ^ 4 = 128 * π ^ 5 / 3 * nu ^ 4 := by
  ring

/-- With ρₙ = 6g²/(45a² + 7g²), the right-angle depolarization ratio for natural light with the wings included, (6 + 3ρₙ)/(6 − 7ρₙ) equals the King factor 1 + 2g²/(9a²). -/
theorem king_factor_from_natural_light_depolarization (a g : ℝ) (ha : 0 < a) (hg : 0 < g)
    (hne : 6 - 7 * 6 * g ^ 2 / (45 * a ^ 2 + 7 * g ^ 2) ≠ 0) :
    (6 + 3 * 6 * g ^ 2 / (45 * a ^ 2 + 7 * g ^ 2)) / (6 - 7 * 6 * g ^ 2 / (45 * a ^ 2 + 7 * g ^ 2)) = 1 + 2 * g ^ 2 / (9 * a ^ 2) := by
  field_simp
  ring

/-- Inserting the Lorentz–Lorenz value a = 3·LL/(4π·Nd) into (8π/3)k⁴a², the cross section without the King factor, gives 24π³nu⁴LL²/Nd². -/
theorem isotropic_cross_section_from_refractive_index (nu Nd LL : ℝ) (hnu : 0 < nu) (hNd : 0 < Nd) (hLL : 0 < LL) :
    8 * π / 3 * (2 * π * nu) ^ 4 * (3 * LL / (4 * π * Nd)) ^ 2 = 24 * π ^ 3 * nu ^ 4 * LL ^ 2 / Nd ^ 2 := by
  field_simp
  ring

/-- The Placzek–Teller coefficient for J → J, written as 3/2 times [(J+1)²/(2J+3) + J²/(2J−1)]/(2J+1), minus 1/2, simplifies to J(J+1)/((2J−1)(2J+3)). -/
theorem unshifted_placzek_teller_coefficient_closed_form (J : ℝ) (hJ : 0 < J) (hne : 2 * J - 1 ≠ 0) (hne1 : (2 * J - 1) * (2 * J + 3) ≠ 0) :
    3 / 2 * ((J + 1) ^ 2 / (2 * J + 3) + J ^ 2 / (2 * J - 1)) / (2 * J + 1) - 1 / 2 = J * (J + 1) / ((2 * J - 1) * (2 * J + 3)) := by
  field_simp
  ring

/-- The Placzek–Teller coefficient for J → J equals 1/4 plus 3/(4(2J−1)(2J+3)). -/
theorem unshifted_placzek_teller_coefficient_quarter_plus_correction (J : ℝ) (hJ : 0 < J) (hne : (2 * J - 1) * (2 * J + 3) ≠ 0)
    (hne1 : 4 * (2 * J - 1) * (2 * J + 3) ≠ 0) :
    J * (J + 1) / ((2 * J - 1) * (2 * J + 3)) = 1 / 4 + 3 / (4 * (2 * J - 1) * (2 * J + 3)) := by
  grind

/-- The Placzek–Teller coefficients for J → J+2, J → J−2 and J → J add up to 1. -/
theorem placzek_teller_coefficients_sum_to_one (J : ℝ) (hJ : 0 < J) (hne : 2 * (2 * J - 1) * (2 * J + 1) ≠ 0)
    (hne1 : (2 * J - 1) * (2 * J + 3) ≠ 0) :
    3 * (J + 1) * (J + 2) / (2 * (2 * J + 1) * (2 * J + 3)) + 3 * J * (J - 1) / (2 * (2 * J - 1) * (2 * J + 1)) + J * (J + 1) / ((2 * J - 1) * (2 * J + 3)) = 1 := by
  grind

/-- In the Stokes transition J → J+2, the rotational energy rises by 4J + 6 in units of hcB. -/
theorem stokes_rotational_energy_gain (J : ℝ) (hJ : 0 < J) :
    (J + 2) * (J + 3) - J * (J + 1) = 4 * J + 6 := by
  ring

/-- In the anti-Stokes transition J → J−2, the rotational energy falls by 4J − 2 in units of hcB. -/
theorem anti_stokes_rotational_energy_loss (J : ℝ) (hJ : 0 < J) :
    J * (J + 1) - (J - 2) * (J - 1) = 4 * J - 2 := by
  ring

/-- For right-angle observation with incident polarization normal to the scattering plane, the high-J Cabannes strengths at mu = 1 and mu = 0 add up to 45a² + 7g²/4. -/
theorem cabannes_strength_at_high_j (a g : ℝ) (ha : 0 < a) (hg : 0 < g) :
    45 * a ^ 2 * 1 ^ 2 + (3 + 1 ^ 2) * g ^ 2 / 4 + (45 * a ^ 2 * 0 ^ 2 + (3 + 0 ^ 2) * g ^ 2 / 4) = 45 * a ^ 2 + 7 * g ^ 2 / 4 := by
  ring

/-- The high-J Cabannes strength at mu = 0 divided by that at mu = 1, the depolarization ratio for light polarized normal to the scattering plane, equals 3g²/(180a² + 4g²). -/
theorem cabannes_depolarization_ratio_at_high_j (a g : ℝ) (ha : 0 < a) (hg : 0 < g) :
    (45 * a ^ 2 * 0 ^ 2 + (3 + 0 ^ 2) * g ^ 2 / 4) / (45 * a ^ 2 * 1 ^ 2 + (3 + 1 ^ 2) * g ^ 2 / 4) = 3 * g ^ 2 / (180 * a ^ 2 + 4 * g ^ 2) := by
  field_simp
  ring

/-- For right-angle observation with incident polarization normal to the scattering plane, subtracting the high-J Cabannes strength 45a² + 7g²/4 from the whole band's strength 45a² + 7g² leaves 21g²/4 for the wings. -/
theorem wing_strength_at_high_j (a g : ℝ) (ha : 0 < a) (hg : 0 < g) :
    45 * a ^ 2 + 7 * g ^ 2 - (45 * a ^ 2 + 7 * g ^ 2 / 4) = 21 * g ^ 2 / 4 := by
  ring

end RayleighScatteringByAMolecularGas
